import Mathlib

/-!
# Valence levels of a wurtzite layer: two identities for the polarisation weights under in-plane strain

The zone-centre valence states of a wurtzite layer are built from p-like orbitals X, Y, Z (Z along c) and spin. With u± = (X ± iY)/√2, the Hamiltonian in the basis (u₊↑, u₋↑, Z↓) has rows (D1 + D2, δ, 0), (δ, D1 − D2, √2·D3), (0, √2·D3, 0). D1 is the crystal-field energy; D2 and D3 are the spin–orbit constants, taken positive. Unequal in-plane strain shifts X and Y by +δ and −δ from their mean.

At δ = 0 the Γ₉ level lies at E₉ = D1 + D2. The upper and lower Γ₇ levels, Eup and Edn, are the roots of Q(E) = E² − (D1 − D2)E − 2·D3². The upper state's in-plane weight, its probability of being in X or Y, is Eup²/(Eup² + 2·D3²). For small δ, Q(E₉) is the denominator of the first-order amplitudes mixed into Γ₉.
-/

open Real

namespace ValenceLevelsOfAWurtziteLayer

/-- At δ = 0, the in-plane weight Eup²/(Eup² + 2·D3²) of the upper Γ₇ state equals Eup/(Eup − Edn), its energy divided by the splitting of the Γ₇ pair. Both denominators are assumed nonzero. -/
theorem upper_gamma7_in_plane_weight_from_level_energies (D1 D2 D3 Edn Eup : ℝ) (hD2 : 0 < D2) (hD3 : 0 < D3) (hne : Eup ^ 2 + 2 * D3 ^ 2 ≠ 0)
    (hne1 : Eup - Edn ≠ 0) (eEdn : Edn = (D1 - D2) / 2 - √(((D1 - D2) / 2) ^ 2 + 2 * D3 ^ 2))
    (eEup : Eup = (D1 - D2) / 2 + √(((D1 - D2) / 2) ^ 2 + 2 * D3 ^ 2)) :
    Eup ^ 2 / (Eup ^ 2 + 2 * D3 ^ 2) = Eup / (Eup - Edn) := by
  subst eEup eEdn
  grind

/-- The characteristic polynomial Q of the Γ₇ pair, evaluated at the Γ₉ energy E₉ = D1 + D2, equals 2(D2·E₉ − D3²). -/
theorem gamma7_polynomial_at_gamma9_energy (D1 D2 D3 : ℝ) (hD2 : 0 < D2) (hD3 : 0 < D3) :
    (D1 + D2) ^ 2 - (D1 - D2) * (D1 + D2) - 2 * D3 ^ 2 = 2 * (D2 * (D1 + D2) - D3 ^ 2) := by
  ring

end ValenceLevelsOfAWurtziteLayer
